import Mathlib

/-!
# Composition and relaxation of a SiGe layer from two lattice parameters

A uniformly strained cubic SiGe layer on unstrained Si(001) has a traction-free surface and obeys linear elasticity. Its lattice parameters are p in the plane and q along the normal; c11 and c12 are its elastic constants. The ratio 2·c12/c11 is kk, with k2 a second candidate value. The unstressed lattice parameter is A = (q + kk·p)/(1 + kk), and the degree of relaxation is Rf = (p − S)/(A − S).

S is the lattice parameter of silicon, S + G that of germanium, and X the atomic fraction of germanium. The unstressed alloy has the parameter (1 − X)·S + X·(S + G) − b·X·(1 − X), with bowing parameter b, and B = b/G. Vegard's law (b = 0) assigns it the fraction V. The symbol w stands for b in vegard_composition_error and for V in deriv_composition_wrt_vegard_fraction.
-/

open Real

namespace CompositionAndRelaxationOfASige

/-- With Poisson's ratio ν = c12/(c11 + c12), the expression 2ν/(1 − ν) equals the elastic ratio 2·c12/c11. -/
theorem elastic_ratio_from_poisson_ratio (c11 c12 : ℝ) (hc11 : 0 < c11) (hc12 : 0 < c12) (hne : 1 - c12 / (c11 + c12) ≠ 0) :
    2 * (c12 / (c11 + c12)) / (1 - c12 / (c11 + c12)) = 2 * c12 / c11 := by
  grind

/-- For an alloy that follows the bowed law, the true germanium fraction minus the fraction from Vegard's law is w·X·(1 − X)/G, where w is the bowing parameter. -/
theorem vegard_composition_error (X S G w : ℝ) (hX : 0 < X) (hS : 0 < S) (hG : 0 < G) (hw : 0 < w) :
    X - ((1 - X) * S + X * (S + G) - w * X * (1 - X) - S) / G = w * X * (1 - X) / G := by
  field_simp
  ring

/-- The bowing correction B·X·(1 − X) at the true germanium fraction minus the same correction evaluated at the Vegard fraction V equals B²·X·(1 − X)·(1 − X − V). -/
theorem bowing_correction_difference (X B V : ℝ) (hX : 0 < X) (hB : 0 < B) (eV : V = X - B * X * (1 - X)) :
    B * (X * (1 - X) - V * (1 - V)) = B ^ 2 * X * (1 - X) * (1 - X - V) := by
  subst eV
  ring

/-- If the elastic ratio kk is replaced by k2 with the same p and q, the calculated unstressed lattice parameter changes by (kk − k2)·(q − p)/((1 + kk)·(1 + k2)). -/
theorem unstressed_parameter_shift_with_elastic_ratio (p q kk k2 A : ℝ) (hp : 0 < p) (hq : 0 < q) (hkk : 0 < kk) (hk2 : 0 < k2)
    (eA : A = (q + kk * p) / (1 + kk)) :
    (q + k2 * p) / (1 + k2) - A = (kk - k2) * (q - p) / ((1 + kk) * (1 + k2)) := by
  subst eA
  field_simp
  ring

/-- For positive bowing, the germanium fraction 2w/(1 − B + D), with D = √((1 − B)² + 4·B·w), has the derivative 1/D with respect to the Vegard fraction w. -/
theorem deriv_composition_wrt_vegard_fraction (B w : ℝ) (hB : 0 < B) (hw : 0 < w) (hne : 1 - B + √((1 - B) ^ 2 + 4 * B * w) ≠ 0)
    (hne1 : √((1 - B) ^ 2 + 4 * B * w) ≠ 0) :
    deriv (fun w ↦ 2 * w / (1 - B + √((1 - B) ^ 2 + 4 * B * w))) w = 1 / √((1 - B) ^ 2 + 4 * B * w) := by
  have hder : HasDerivAt (fun w ↦ 2 * w / (1 - B + √((1 - B) ^ 2 + 4 * B * w))) _ w :=
    ((hasDerivAt_id' _).const_mul 2).fun_div (((((hasDerivAt_id' _).const_mul (4 * B)).const_add ((1 - B) ^ 2)).sqrt (by positivity)).const_add (1 - B)) hne
  rw [hder.deriv]
  grind

/-- The derivative of the degree of relaxation with respect to the lattice parameter q along the normal, at fixed p, S and kk, is −Rf/((1 + kk)·(A − S)). -/
theorem deriv_relaxation_wrt_normal_parameter (S p q kk A Rf : ℝ) (hS : 0 < S) (hp : 0 < p) (hq : 0 < q) (hkk : 0 < kk)
    (hne : A - S ≠ 0) (hne1 : (q + kk * p) / (1 + kk) - S ≠ 0)
    (hne2 : (1 + kk) * (A - S) ≠ 0) (eA : A = (q + kk * p) / (1 + kk))
    (eRf : Rf = (p - S) / (A - S)) :
    deriv (fun q ↦ (p - S) / ((q + kk * p) / (1 + kk) - S)) q = (-Rf) / ((1 + kk) * (A - S)) := by
  subst eRf eA
  have hder : HasDerivAt (fun q ↦ (p - S) / ((q + kk * p) / (1 + kk) - S)) _ q :=
    (hasDerivAt_const _ (p - S)).fun_div ((((hasDerivAt_id' _).add_const (kk * p)).div_const (1 + kk)).sub_const S) hne1
  rw [hder.deriv]
  field_simp
  ring

end CompositionAndRelaxationOfASige
